import Mathlib

/-!
# Electron stopping and the energy exponent of a thin resist's clearing dose

Fast, nonrelativistic electrons of kinetic energy E cross a thin resist with mean excitation energy J. Assume straight paths, constant stopping power, local energy deposition and no backscatter. The clearing dose, the charge per area that deposits a fixed threshold energy density, is then inversely proportional to the stopping power.

In hard collisions, target electrons count as free and at rest. With u the energy transfer divided by E (physically u ≤ 1/2), the Born cross-section for identical electrons is proportional to 1/u² + 1/(1−u)² − 1/(u(1−u)). The loss from transfers up to uE depends on u through ln u + G(u), where G(u) = u/(1−u) + 2 ln(1−u).

Ls is the Bethe logarithm ln(bE/J), with b = √(e/2) and e Euler's number. At fixed J, the clearing dose is proportional to exp(Ls)/Ls, and differentiating with respect to Ls equals differentiating with respect to ln E.
-/

open Real

namespace ElectronStoppingAndTheEnergyExponent

/-- For u > 0 and u ≠ 1, the derivative of ln u + G(u) with respect to u equals the fractional energy transfer u times the cross-section factor 1/u² + 1/(1−u)² − 1/(u(1−u)). -/
theorem deriv_restricted_loss_eq_transfer_times_cross_section (u : ℝ) (hu : 0 < u) (hne : 1 - u ≠ 0) (hne1 : (1 - u) ^ 2 ≠ 0) (hne2 : u * (1 - u) ≠ 0) :
    deriv (fun u ↦ log u + (u / (1 - u) + 2 * log (1 - u))) u = u * (1 / u ^ 2 + 1 / (1 - u) ^ 2 - 1 / (u * (1 - u))) := by
  have hder : HasDerivAt (fun u ↦ log u + (u / (1 - u) + 2 * log (1 - u))) _ u :=
    ((hasDerivAt_id' _).log (by positivity)).fun_add (((hasDerivAt_id' _).fun_div ((hasDerivAt_id' _).const_sub 1) hne).fun_add ((((hasDerivAt_id' _).const_sub 1).log hne).const_mul 2))
  rw [hder.deriv]
  field_simp
  ring

/-- For Ls > 0, the derivative of ln(exp(Ls)/Ls) with respect to Ls, which is the local exponent of the clearing dose against beam energy, equals 1 − 1/Ls. -/
theorem dose_exponent_eq_one_sub_inv_bethe_log (Ls : ℝ) (hLs : 0 < Ls) :
    deriv (fun Ls ↦ log (exp Ls / Ls)) Ls = 1 - 1 / Ls := by
  have hder : HasDerivAt (fun Ls ↦ log (exp Ls / Ls)) _ Ls :=
    ((hasDerivAt_id' _).exp.fun_div (hasDerivAt_id' _) (by positivity)).log (by positivity)
  rw [hder.deriv]
  field_simp

end ElectronStoppingAndTheEnergyExponent
